import Mathlib

/-!
# Copper yield and relaxation time in the disproportionation of a Cu(I) precursor

The reaction 2CuXL ⇌ Cu(s)+CuX₂+2L (X anionic, L neutral) runs among ideal gases at fixed volume, temperature and L pressure PL, initially without CuX₂. CuXL has pressure pa, initially P0; yield means metal per CuXL charged. With equilibrium constant K (a pressure), uu=K·P0/PL² and su=√(1+8·uu); Yu is the equilibrium yield.

The assumed mechanism, on equivalent uncorrelated surface sites ∗, is CuXL+∗ ⇌ CuX∗+L (fast, equilibrium constant KA), then 2CuX∗ ⇌ Cu+CuX₂+2∗ (equilibrium constant K₂, reverse rate coefficient k₋₂). Both th and thK denote CuX coverage; bb=KA/PL, kap=K₂·bb² and lam=σ·k₋₂, where σ, the pressure equivalent of a full adsorbed layer, is taken small; flow is d(pa)/dt. The positive and negative roots of 2·kap·p²+p−P0 are pplus and pminus; cplus=(1+bb·pplus)²/(pplus−pminus) and cminus=(1+bb·pminus)²/(pplus−pminus).

In a variant, X also enters a copper-free product; ww is that amount of X expressed as a pressure.
-/

open Real

namespace CopperYieldAndRelaxationTimeIn

/-- The fraction of precursor left at equilibrium, (su − 1)/(4·uu), equals 2/(su + 1). -/
theorem remaining_precursor_fraction_closed_form (uu su : ℝ) (huu : 0 < uu) (esu : su = √(1 + 8 * uu)) :
    (su - 1) / (4 * uu) = 2 / (su + 1) := by
  subst esu
  grind

/-- Half the fraction of precursor consumed at equilibrium, (1 − (su − 1)/(4·uu))/2, equals the yield Yu = (su − 1)/(2·(su + 1)). -/
theorem equilibrium_yield_is_half_the_consumed_fraction (uu su Yu : ℝ) (huu : 0 < uu) (esu : su = √(1 + 8 * uu))
    (eYu : Yu = (su - 1) / (2 * (su + 1))) :
    (1 - (su - 1) / (4 * uu)) / 2 = Yu := by
  subst eYu esu
  grind

/-- The yield Yu = (su − 1)/(2·(su + 1)) satisfies the law of mass action in the form uu·(1 − 2·Yu)² = Yu. -/
theorem equilibrium_yield_satisfies_mass_action (uu su Yu : ℝ) (huu : 0 < uu) (esu : su = √(1 + 8 * uu))
    (eYu : Yu = (su - 1) / (2 * (su + 1))) :
    uu * (1 - 2 * Yu) ^ 2 = Yu := by
  subst eYu esu
  grind

/-- At the coverage thK = (KA·pa/PL)/(1 + KA·pa/PL), the forward and reverse rates of the adsorption step are equal: KA·pa·(1 − thK) = PL·thK. -/
theorem langmuir_coverage_balances_adsorption_step (PL pa KA thK : ℝ) (hPL : 0 < PL) (hpa : 0 < pa) (hKA : 0 < KA)
    (ethK : thK = KA * pa / PL / (1 + KA * pa / PL)) :
    KA * pa * (1 - thK) = PL * thK := by
  subst ethK
  field_simp
  ring

/-- The two roots of the quadratic for the stationary precursor pressure differ by √(1 + 8·kap·P0)/(2·kap). -/
theorem difference_of_stationary_pressure_roots (P0 kap pminus pplus : ℝ) (hP0 : 0 < P0) (hkap : 0 < kap)
    (epminus : pminus = (-(√(1 + 8 * kap * P0) + 1)) / (4 * kap))
    (epplus : pplus = (√(1 + 8 * kap * P0) - 1) / (4 * kap)) :
    pplus - pminus = √(1 + 8 * kap * P0) / (2 * kap) := by
  subst epplus epminus
  ring

/-- The derivative of the coverage bb·pa/(1 + bb·pa) with respect to the precursor pressure pa is bb/(1 + bb·pa)². -/
theorem coverage_derivative_in_precursor_pressure (bb pa : ℝ) (hbb : 0 < bb) (hpa : 0 < pa) :
    deriv (fun pa ↦ bb * pa / (1 + bb * pa)) pa = bb / (1 + bb * pa) ^ 2 := by
  have hder : HasDerivAt (fun pa ↦ bb * pa / (1 + bb * pa)) _ pa :=
    ((hasDerivAt_id' _).const_mul bb).fun_div (((hasDerivAt_id' _).const_mul bb).const_add 1) (by positivity)
  rw [hder.deriv]
  ring

/-- With coverage bb·pa/(1 + bb·pa) and CuX₂ pressure (P0 − pa)/2, the rate of change of the precursor pressure set by the second surface step equals −lam·(2·kap·pa² + pa − P0)/(1 + bb·pa)². -/
theorem reduced_rate_law_for_precursor_pressure (P0 kap bb pa lam th flow : ℝ) (hP0 : 0 < P0) (hkap : 0 < kap) (hbb : 0 < bb)
    (hpa : 0 < pa) (hlam : 0 < lam) (eth : th = bb * pa / (1 + bb * pa))
    (eflow : flow = (-2) * lam * (kap / bb ^ 2 * th ^ 2 - (P0 - pa) / 2 * (1 - th) ^ 2)) :
    flow = (-lam) * (2 * kap * pa ^ 2 + pa - P0) / (1 + bb * pa) ^ 2 := by
  subst eflow eth
  field_simp
  ring

/-- Away from the two roots, the integrand (1 + bb·pa)²/((pa − pplus)·(pa − pminus)) of the separated rate law equals bb² + cplus/(pa − pplus) − cminus/(pa − pminus). -/
theorem partial_fractions_of_separated_rate_law (P0 kap bb pa pminus pplus cminus cplus : ℝ) (hP0 : 0 < P0) (hkap : 0 < kap)
    (hbb : 0 < bb) (hpa : 0 < pa) (hne : pplus - pminus ≠ 0)
    (hne1 : (pa - pplus) * (pa - pminus) ≠ 0) (hne2 : pa - pplus ≠ 0)
    (hne3 : pa - pminus ≠ 0) (epminus : pminus = (-(√(1 + 8 * kap * P0) + 1)) / (4 * kap))
    (epplus : pplus = (√(1 + 8 * kap * P0) - 1) / (4 * kap))
    (ecminus : cminus = (1 + bb * pminus) ^ 2 / (pplus - pminus))
    (ecplus : cplus = (1 + bb * pplus) ^ 2 / (pplus - pminus)) :
    (1 + bb * pa) ^ 2 / ((pa - pplus) * (pa - pminus)) = bb ^ 2 + cplus / (pa - pplus) - cminus / (pa - pminus) := by
  subst ecplus ecminus epplus epminus
  grind

/-- The expression cplus/(2·lam·kap) for the relaxation time equals (1 + bb·pplus)²/(lam·√(1 + 8·kap·P0)). -/
theorem relaxation_time_closed_form (P0 kap bb lam pminus pplus cplus : ℝ) (hP0 : 0 < P0) (hkap : 0 < kap) (hbb : 0 < bb)
    (hlam : 0 < lam) (hne : pplus - pminus ≠ 0)
    (epminus : pminus = (-(√(1 + 8 * kap * P0) + 1)) / (4 * kap))
    (epplus : pplus = (√(1 + 8 * kap * P0) - 1) / (4 * kap))
    (ecplus : cplus = (1 + bb * pplus) ^ 2 / (pplus - pminus)) :
    cplus / (2 * lam * kap) = (1 + bb * pplus) ^ 2 / (lam * √(1 + 8 * kap * P0)) := by
  subst ecplus epplus epminus
  grind

/-- At the equilibrium yield, the ratio (1 + 2·Yu)/(1 − 2·Yu) equals su = √(1 + 8·uu). -/
theorem yield_ratio_equals_square_root_parameter (uu su Yu : ℝ) (huu : 0 < uu) (hne : 1 - 2 * Yu ≠ 0) (esu : su = √(1 + 8 * uu))
    (eYu : Yu = (su - 1) / (2 * (su + 1))) :
    (1 + 2 * Yu) / (1 - 2 * Yu) = su := by
  subst eYu esu
  field_simp
  ring

/-- When X also enters a copper-free product, so that the CuX₂ pressure is (P0 − pa − ww)/2, the yield given by the copper balance equals (1 − pa/P0)/2 + ww/(2·P0). -/
theorem yield_with_copper_free_side_product (P0 pa ww : ℝ) (hP0 : 0 < P0) (hpa : 0 < pa) (hww : 0 < ww) :
    (P0 - pa - (P0 - pa - ww) / 2) / P0 = (1 - pa / P0) / 2 + ww / (2 * P0) := by
  field_simp
  ring

end CopperYieldAndRelaxationTimeIn
